import Mathlib

/-!
# Logarithmic slopes of Planck's law in temperature and frequency

Radiation in an evacuated cavity at temperature T, with the cavity much larger than the wavelength, is taken to obey Planck's law: the energy per volume and per frequency interval is u_ν = (8πhν³/c³)/(eˣ − 1). Here ν is the frequency, h is Planck's constant, c is the speed of light and k is Boltzmann's constant. The theorems' only variable is the dimensionless x = hν/(kT), and log is the natural logarithm.

At fixed ν, u_ν is proportional to 1/(eˣ − 1), and ∂/∂ln T acts as −x·d/dx. At fixed T, u_ν is proportional to x³/(eˣ − 1), and ∂/∂ln ν acts as x·d/dx. The theorems evaluate the resulting derivatives in x. Both assume x > 0 and that the denominators eˣ − 1 and 1 − e⁻ˣ are nonzero.
-/

open Real

namespace LogarithmicSlopesOfPlanckSLaw

/-- For x > 0, −x times the x-derivative of ln(1/(eˣ − 1)) equals x/(1 − e⁻ˣ). This is the slope ∂ln u_ν/∂ln T of Planck's law at fixed frequency, written in terms of x. -/
theorem planck_log_slope_in_temperature (x : ℝ) (hx : 0 < x) (hne : exp x - 1 ≠ 0) (hne1 : 1 - exp (-x) ≠ 0) :
    (-x) * deriv (fun x ↦ log (1 / (exp x - 1))) x = x / (1 - exp (-x)) := by
  have hder : HasDerivAt (fun x ↦ log (1 / (exp x - 1))) _ x :=
    ((hasDerivAt_const _ 1).fun_div ((hasDerivAt_id' _).exp.sub_const 1) hne).log (by positivity)
  rw [hder.deriv]
  simp only [Real.exp_add, Real.exp_sub, Real.exp_neg]
  field_simp
  ring

/-- For x > 0, x times the x-derivative of ln(x³/(eˣ − 1)) equals 3 − x/(1 − e⁻ˣ). This is the slope ∂ln u_ν/∂ln ν of Planck's law at fixed temperature, written in terms of x. -/
theorem planck_log_slope_in_frequency (x : ℝ) (hx : 0 < x) (hne : exp x - 1 ≠ 0) (hne1 : 1 - exp (-x) ≠ 0) :
    x * deriv (fun x ↦ log (x ^ 3 / (exp x - 1))) x = 3 - x / (1 - exp (-x)) := by
  have hder : HasDerivAt (fun x ↦ log (x ^ 3 / (exp x - 1))) _ x :=
    (((hasDerivAt_id' _).fun_pow 3).fun_div ((hasDerivAt_id' _).exp.sub_const 1) hne).log (by positivity)
  rw [hder.deriv]
  simp only [Real.exp_add, Real.exp_sub, Real.exp_neg]
  field_simp
  ring

end LogarithmicSlopesOfPlanckSLaw
